import Mathlib

/-!
# Critical ionisation for phase-matched harmonics in a hollow guide

A laser of vacuum wavelength λ drives harmonic q in a gas-filled hollow guide of bore radius a. A fraction x of the atoms (initial density N) is singly ionised. The driver is a lossless mode of constant intensity, the harmonic an axial plane wave. The ions' bound response and the electrons' response at the harmonic are neglected. To first order, the wavenumber mismatch is taken as

Δk = −q(2π/λ)[(1 − x)D − xB − G].

D is the neutral gas's refractive index at the driver minus that at the harmonic, at density N. B = N rₑλ²/(2π), with rₑ the classical electron radius, is the lowering of the driver's index by free electrons at x = 1. G = u²λ²/(8π²a²), with u ≈ 2.405 the first zero of J₀, is its lowering by confinement. D, B and G are positive.
-/

open Real

namespace CriticalIonisationForPhaseMatchedHarmonics

/-- At the ionised fraction x = D/(D + B) · (1 − G/D), which includes the correction for the bore, the mismatch factor (1 − x)D − xB − G is zero. -/
theorem mismatch_vanishes_at_corrected_ionisation (G D B : ℝ) (hG : 0 < G) (hD : 0 < D) (hB : 0 < B) :
    (1 - D / (D + B) * (1 - G / D)) * D - D / (D + B) * (1 - G / D) * B - G = 0 := by
  field_simp
  ring

/-- At the uncorrected critical fraction x = D/(D + B), the neutral-gas and electron terms cancel, and the mismatch factor (1 − x)D − xB − G equals −G. -/
theorem only_geometric_term_remains_at_uncorrected_ionisation (G D B : ℝ) (hG : 0 < G) (hD : 0 < D) (hB : 0 < B) :
    (1 - D / (D + B)) * D - D / (D + B) * B - G = -G := by
  field_simp
  ring

end CriticalIonisationForPhaseMatchedHarmonics
